import Mathlib

/-!
# Reversal probabilities of two-state magnetic memory cells during a bake

A magnetic memory array of N identical, independent cells is held at temperature T for a time t without field or current. Each cell has two states, separated by a barrier E_b that is the same from either side. It leaves its present state, independently of its past, at the Néel–Arrhenius rate r = f₀·exp(−Δ), where f₀ is the attempt rate and Δ = E_b/(k_B·T) is the thermal stability factor.

In the theorems, u is the elapsed time, r is the one-way reversal rate, x is Δ, and y is the dimensionless product N·f₀·t; all are positive. In this model, S = exp(−r·u) is the probability that a cell has not reversed, P₀ = exp(−y·exp(−x)) is the probability that no cell reverses during the bake, and q = (1 − exp(−2·r·u))/2 is the probability that a cell is in the wrong state when back-switching is included.
-/

open Real

namespace ReversalProbabilitiesOfTwoStateMagnetic

/-- The survival probability S = exp(−r·u) of one cell satisfies dS/du = −r·S, where u is the elapsed time. -/
theorem survival_probability_satisfies_decay_equation (u r : ℝ) (hu : 0 < u) (hr : 0 < r) :
    deriv (fun u ↦ exp ((-r) * u)) u = (-r) * exp ((-r) * u) := by
  have hder : HasDerivAt (fun u ↦ exp ((-r) * u)) _ u :=
    ((hasDerivAt_id' _).const_mul (-r)).exp
  rw [hder.deriv]
  ring

/-- At fixed y = N·f₀·t, the derivative of the probability P₀ = exp(−y·exp(−x)) that no cell reverses, with respect to the stability factor x, equals y·exp(−x)·P₀. -/
theorem no_reversal_probability_derivative_in_stability (x y : ℝ) (hx : 0 < x) (hy : 0 < y) :
    deriv (fun x ↦ exp ((-y) * exp (-x))) x = y * exp (-x) * exp ((-y) * exp (-x)) := by
  have hder : HasDerivAt (fun x ↦ exp ((-y) * exp (-x))) _ x :=
    ((hasDerivAt_id' _).fun_neg.exp.const_mul (-y)).exp
  rw [hder.deriv]
  ring

/-- The wrong-state probability q = (1 − exp(−2·r·u))/2 satisfies dq/du = r·(1 − q) − r·q, the rate equation for a cell that switches at the same rate r in both directions. -/
theorem wrong_state_probability_satisfies_two_state_rate_equation (u r : ℝ) (hu : 0 < u) (hr : 0 < r) :
    deriv (fun u ↦ (1 - exp ((-2) * r * u)) / 2) u = r * (1 - (1 - exp ((-2) * r * u)) / 2) - r * (1 - exp ((-2) * r * u)) / 2 := by
  have hder : HasDerivAt (fun u ↦ (1 - exp ((-2) * r * u)) / 2) _ u :=
    (((hasDerivAt_id' _).const_mul ((-2) * r)).exp.const_sub 1).div_const 2
  rw [hder.deriv]
  ring

end ReversalProbabilitiesOfTwoStateMagnetic
